import Mathlib

/-!
# Density maximum and compressibility minimum in a model liquid

A model liquid has molar volume v = v₀·exp(fs), where fs = aa·x²/2 − kk·y − aa·ss·x·y − bb·x²·y/2 + qq·x·y²/2, and vs = v/v₀. Here x = T−T₀ and y = P−P₀ are temperature and pressure measured from a reference density maximum. The thermal expansivity is als = ∂fs/∂x; the isothermal compressibility is ks = −∂fs/∂y. The constants aa, bb, qq, kk, sabs are positive. At the reference state, aa is (∂²v/∂T²)/v, kk is the compressibility, and ss = −sabs is the temperature shift of the density maximum per unit pressure; bb = ∂²ks/∂x² and qq = ∂²als/∂y². On an isobar, the expansivity vanishes at x = xm, a density maximum when aa−bb·y > 0, and the compressibility is least at x = xe. The pressure offset ylo is the lower root of dxm/dy = 0.
-/

open Real

namespace DensityMaximumAndCompressibilityMinimumIn

/-- The temperature derivative of the model's volume at fixed pressure, divided by the volume, is the expansivity (aa − bb·y)·x − aa·ss·y + qq·y²/2. -/
theorem expansivity_from_volume (x y aa bb qq kk sabs ss als fs vs : ℝ) (haa : 0 < aa) (hbb : 0 < bb) (hqq : 0 < qq)
    (hkk : 0 < kk) (hsabs : 0 < sabs) (ess : ss = -sabs)
    (eals : als = (aa - bb * y) * x - aa * ss * y + qq * y ^ 2 / 2)
    (efs : fs = aa * x ^ 2 / 2 - kk * y - aa * ss * x * y - bb * x ^ 2 * y / 2 + qq * x * y ^ 2 / 2)
    (evs : vs = exp fs) :
    deriv (fun x ↦ exp (aa * x ^ 2 / 2 - kk * y - aa * (-sabs) * x * y - bb * x ^ 2 * y / 2 + qq * x * y ^ 2 / 2)) x / vs = als := by
  subst evs efs eals ess
  have hder : HasDerivAt (fun x ↦ exp (aa * x ^ 2 / 2 - kk * y - aa * (-sabs) * x * y - bb * x ^ 2 * y / 2 + qq * x * y ^ 2 / 2)) _ x :=
    ((((((((hasDerivAt_id' _).fun_pow 2).const_mul aa).div_const 2).sub_const (kk * y)).fun_sub (((hasDerivAt_id' _).const_mul (aa * (-sabs))).mul_const y)).fun_sub (((((hasDerivAt_id' _).fun_pow 2).const_mul bb).mul_const y).div_const 2)).fun_add ((((hasDerivAt_id' _).const_mul qq).mul_const (y ^ 2)).div_const 2)).exp
  rw [hder.deriv]
  field_simp
  ring

/-- At fixed pressure, the temperature derivative of the model's compressibility is aa·ss + bb·x − qq·y. -/
theorem compressibility_temperature_derivative (x y aa bb qq kk sabs ss : ℝ) (haa : 0 < aa) (hbb : 0 < bb) (hqq : 0 < qq) (hkk : 0 < kk)
    (hsabs : 0 < sabs) (ess : ss = -sabs) :
    deriv (fun x ↦ kk + aa * (-sabs) * x + bb * x ^ 2 / 2 - qq * x * y) x = aa * ss + bb * x - qq * y := by
  subst ess
  have hder : HasDerivAt (fun x ↦ kk + aa * (-sabs) * x + bb * x ^ 2 / 2 - qq * x * y) _ x :=
    ((((hasDerivAt_id' _).const_mul (aa * (-sabs))).const_add kk).fun_add ((((hasDerivAt_id' _).fun_pow 2).const_mul bb).div_const 2)).fun_sub (((hasDerivAt_id' _).const_mul qq).mul_const y)
  rw [hder.deriv]
  ring

/-- The compressibility equals the temperature-independent term kk − (aa·ss − qq·y)²/(2·bb) plus bb/2 times the square of x + (aa·ss − qq·y)/bb. -/
theorem compressibility_completed_square (x y aa bb qq kk sabs ss ks : ℝ) (haa : 0 < aa) (hbb : 0 < bb) (hqq : 0 < qq)
    (hkk : 0 < kk) (hsabs : 0 < sabs) (ess : ss = -sabs)
    (eks : ks = kk + aa * ss * x + bb * x ^ 2 / 2 - qq * x * y) :
    ks = kk - (aa * ss - qq * y) ^ 2 / (2 * bb) + bb / 2 * (x + (aa * ss - qq * y) / bb) ^ 2 := by
  subst eks ess
  field_simp
  ring

/-- Where aa − bb·y ≠ 0, the expansivity equals (aa − bb·y)·(x − xm), with xm = (aa·ss·y − qq·y²/2)/(aa − bb·y). -/
theorem expansivity_proportional_to_distance_from_xm (x y aa bb qq sabs ss als xm : ℝ) (haa : 0 < aa) (hbb : 0 < bb) (hqq : 0 < qq)
    (hsabs : 0 < sabs) (hne : aa - bb * y ≠ 0) (ess : ss = -sabs)
    (eals : als = (aa - bb * y) * x - aa * ss * y + qq * y ^ 2 / 2)
    (exm : xm = (aa * ss * y - qq * y ^ 2 / 2) / (aa - bb * y)) :
    als = (aa - bb * y) * (x - xm) := by
  subst exm eals ess
  field_simp
  ring

/-- At fixed pressure, the temperature derivative of the compressibility equals bb·(x − xe), with xe = (qq·y − aa·ss)/bb. -/
theorem compressibility_derivative_proportional_to_distance_from_minimum (x y aa bb qq kk sabs ss xe : ℝ) (haa : 0 < aa) (hbb : 0 < bb) (hqq : 0 < qq)
    (hkk : 0 < kk) (hsabs : 0 < sabs) (ess : ss = -sabs) (exe : xe = (qq * y - aa * ss) / bb) :
    deriv (fun x ↦ kk + aa * (-sabs) * x + bb * x ^ 2 / 2 - qq * x * y) x = bb * (x - xe) := by
  subst exe ess
  have hder : HasDerivAt (fun x ↦ kk + aa * (-sabs) * x + bb * x ^ 2 / 2 - qq * x * y) _ x :=
    ((((hasDerivAt_id' _).const_mul (aa * (-sabs))).const_add kk).fun_add ((((hasDerivAt_id' _).fun_pow 2).const_mul bb).div_const 2)).fun_sub (((hasDerivAt_id' _).const_mul qq).mul_const y)
  rw [hder.deriv]
  field_simp
  ring

/-- Where aa − bb·y ≠ 0, the temperature of zero expansivity changes with pressure at the rate dxm/dy = (aa·ss − qq·y + bb·xm)/(aa − bb·y). -/
theorem zero_expansivity_shift_in_terms_of_xm (y aa bb qq sabs ss xm : ℝ) (haa : 0 < aa) (hbb : 0 < bb) (hqq : 0 < qq)
    (hsabs : 0 < sabs) (hne : aa - bb * y ≠ 0) (ess : ss = -sabs)
    (exm : xm = (aa * ss * y - qq * y ^ 2 / 2) / (aa - bb * y)) :
    deriv (fun y ↦ (aa * (-sabs) * y - qq * y ^ 2 / 2) / (aa - bb * y)) y = (aa * ss - qq * y + bb * xm) / (aa - bb * y) := by
  subst exm ess
  have hder : HasDerivAt (fun y ↦ (aa * (-sabs) * y - qq * y ^ 2 / 2) / (aa - bb * y)) _ y :=
    (((hasDerivAt_id' _).const_mul (aa * (-sabs))).fun_sub ((((hasDerivAt_id' _).fun_pow 2).const_mul qq).div_const 2)).fun_div (((hasDerivAt_id' _).const_mul bb).const_sub aa) hne
  rw [hder.deriv]
  field_simp
  ring

/-- Where aa − bb·y ≠ 0, the pressure derivative of the temperature of zero expansivity is (aa²·ss − aa·qq·y + bb·qq·y²/2)/(aa − bb·y)². -/
theorem zero_expansivity_shift_in_terms_of_pressure (y aa bb qq sabs ss : ℝ) (haa : 0 < aa) (hbb : 0 < bb) (hqq : 0 < qq) (hsabs : 0 < sabs)
    (hne : aa - bb * y ≠ 0) (hne1 : (aa - bb * y) ^ 2 ≠ 0) (ess : ss = -sabs) :
    deriv (fun y ↦ (aa * (-sabs) * y - qq * y ^ 2 / 2) / (aa - bb * y)) y = (aa ^ 2 * ss - aa * qq * y + bb * qq * y ^ 2 / 2) / (aa - bb * y) ^ 2 := by
  subst ess
  have hder : HasDerivAt (fun y ↦ (aa * (-sabs) * y - qq * y ^ 2 / 2) / (aa - bb * y)) _ y :=
    (((hasDerivAt_id' _).const_mul (aa * (-sabs))).fun_sub ((((hasDerivAt_id' _).fun_pow 2).const_mul qq).div_const 2)).fun_div (((hasDerivAt_id' _).const_mul bb).const_sub aa) hne
  rw [hder.deriv]
  ring

/-- Where aa − bb·y ≠ 0, the isobaric temperature derivative of the model's compressibility at x = xm equals aa − bb·y times dxm/dy, the pressure shift of the temperature of zero expansivity. -/
theorem compressibility_derivative_on_zero_expansivity_line (y aa bb qq kk sabs ss xm : ℝ) (haa : 0 < aa) (hbb : 0 < bb) (hqq : 0 < qq)
    (hkk : 0 < kk) (hsabs : 0 < sabs) (hne : aa - bb * y ≠ 0) (ess : ss = -sabs)
    (exm : xm = (aa * ss * y - qq * y ^ 2 / 2) / (aa - bb * y)) :
    deriv (fun x ↦ kk + aa * (-sabs) * x + bb * x ^ 2 / 2 - qq * x * y) xm = (aa - bb * y) * deriv (fun y ↦ (aa * (-sabs) * y - qq * y ^ 2 / 2) / (aa - bb * y)) y := by
  subst exm ess
  have hder1 : HasDerivAt (fun x ↦ kk + aa * (-sabs) * x + bb * x ^ 2 / 2 - qq * x * y) _ ((aa * (-sabs) * y - qq * y ^ 2 / 2) / (aa - bb * y)) :=
    ((((hasDerivAt_id' _).const_mul (aa * (-sabs))).const_add kk).fun_add ((((hasDerivAt_id' _).fun_pow 2).const_mul bb).div_const 2)).fun_sub (((hasDerivAt_id' _).const_mul qq).mul_const y)
  have hder2 : HasDerivAt (fun y ↦ (aa * (-sabs) * y - qq * y ^ 2 / 2) / (aa - bb * y)) _ y :=
    (((hasDerivAt_id' _).const_mul (aa * (-sabs))).fun_sub ((((hasDerivAt_id' _).fun_pow 2).const_mul qq).div_const 2)).fun_div (((hasDerivAt_id' _).const_mul bb).const_sub aa) hne
  rw [hder1.deriv, hder2.deriv]
  grind

/-- At the pressure offset ylo = (aa/bb)·(1 − √(1 − 2·bb·ss/qq)), with aa − bb·ylo ≠ 0, the temperature of zero expansivity equals the temperature of the compressibility minimum. -/
theorem zero_expansivity_line_meets_compressibility_minimum_line (aa bb qq sabs ss ylo : ℝ) (haa : 0 < aa) (hbb : 0 < bb) (hqq : 0 < qq)
    (hsabs : 0 < sabs) (hne : aa - bb * ylo ≠ 0) (ess : ss = -sabs)
    (eylo : ylo = aa / bb * (1 - √(1 - 2 * bb * ss / qq))) :
    (aa * (-sabs) * ylo - qq * ylo ^ 2 / 2) / (aa - bb * ylo) = (qq * ylo - aa * (-sabs)) / bb := by
  subst eylo ess
  grind

/-- Where aa − bb·y ≠ 0, the pressure shift dxm/dy equals bb/(aa − bb·y) times xm − xe, the temperature of zero expansivity minus that of the compressibility minimum. -/
theorem zero_expansivity_shift_from_gap_to_compressibility_minimum (y aa bb qq sabs ss xe xm : ℝ) (haa : 0 < aa) (hbb : 0 < bb) (hqq : 0 < qq)
    (hsabs : 0 < sabs) (hne : aa - bb * y ≠ 0) (ess : ss = -sabs)
    (exe : xe = (qq * y - aa * ss) / bb)
    (exm : xm = (aa * ss * y - qq * y ^ 2 / 2) / (aa - bb * y)) :
    deriv (fun y ↦ (aa * (-sabs) * y - qq * y ^ 2 / 2) / (aa - bb * y)) y = bb * (xm - xe) / (aa - bb * y) := by
  subst exm exe ess
  have hder : HasDerivAt (fun y ↦ (aa * (-sabs) * y - qq * y ^ 2 / 2) / (aa - bb * y)) _ y :=
    (((hasDerivAt_id' _).const_mul (aa * (-sabs))).fun_sub ((((hasDerivAt_id' _).fun_pow 2).const_mul qq).div_const 2)).fun_div (((hasDerivAt_id' _).const_mul bb).const_sub aa) hne
  rw [hder.deriv]
  field_simp
  ring

end DensityMaximumAndCompressibilityMinimumIn
